import Mathlib

/-!
# Pressure, occupancy and transmission in a site model of an absorbing gas

A weak monochromatic beam crosses length L of a classical equilibrium gas (temperature T_g, pressure p, number density n) whose molecules absorb independently with cross-section σ. The gas is divided into independent tubes (sites) along the beam, each of volume vv = σL; Vv is the total volume and th = k_B·T_g. An empty site has statistical weight 1, a singly occupied one weight y. The site's grand partition function ξ is 1 + y with at most one molecule, and exp(y) with unlimited occupancy. The grand potential is −th·(Vv/vv)·ln ξ, and the mean occupancy is y·d(ln ξ)/dy. In a wider tube of area a ≥ σ, a molecule absorbs the photon with probability q = σ/a, and w = paL/(k_B·T_g), so the two-state site has y = exp(w) − 1. Finally, x is distance along the beam and b = nσ the uniform absorption coefficient.
-/

open Real

namespace PressureOccupancyAndTransmissionInA

/-- For two-state sites, the pressure, minus the derivative of the grand potential with respect to the total volume Vv at fixed th, y and vv, equals th·ln(1 + y)/vv. -/
theorem two_state_pressure_from_grand_potential (y Vv vv th : ℝ) (hy : 0 < y) (hVv : 0 < Vv) (hvv : 0 < vv) (hth : 0 < th) :
    -deriv (fun Vv ↦ (-th) * (Vv / vv) * log (1 + y)) Vv = th * log (1 + y) / vv := by
  have hder : HasDerivAt (fun Vv ↦ (-th) * (Vv / vv) * log (1 + y)) _ Vv :=
    (((hasDerivAt_id' _).div_const vv).const_mul (-th)).mul_const (log (1 + y))
  rw [hder.deriv]
  ring

/-- For a two-state site, with ξ = 1 + y, the mean occupancy y·d(ln ξ)/dy equals y/(1 + y). -/
theorem two_state_mean_occupancy (y : ℝ) (hy : 0 < y) :
    y * deriv (fun y ↦ log (1 + y)) y = y / (1 + y) := by
  have hder : HasDerivAt (fun y ↦ log (1 + y)) _ y :=
    ((hasDerivAt_id' _).const_add 1).log (by positivity)
  rw [hder.deriv]
  ring

/-- For a site with unlimited occupancy, with ξ = exp(y), the mean occupancy y·d(ln ξ)/dy equals y. -/
theorem unlimited_site_mean_occupancy (y : ℝ) (hy : 0 < y) :
    y * deriv (fun y ↦ log (exp y)) y = y := by
  have hder : HasDerivAt (fun y ↦ log (exp y)) _ y :=
    (hasDerivAt_id' _).exp.log (by positivity)
  rw [hder.deriv]
  field_simp

/-- The relative photon flux exp(−b·x) satisfies the Beer–Lambert equation: its derivative with respect to x is −b times itself. -/
theorem exponential_decay_satisfies_beer_lambert (x b : ℝ) (hx : 0 < x) (hb : 0 < b) :
    deriv (fun x ↦ exp ((-b) * x)) x = (-b) * exp ((-b) * x) := by
  have hder : HasDerivAt (fun x ↦ exp ((-b) * x)) _ x :=
    ((hasDerivAt_id' _).const_mul (-b)).exp
  rw [hder.deriv]
  ring

/-- For a wide two-state site with y = exp(w) − 1, the transmission (1 + y·(1 − q))/(1 + y), an average over the empty and occupied states, equals 1 − q + q·exp(−w). -/
theorem wide_two_state_site_transmission (w q : ℝ) (hw : 0 < w) (hq : 0 < q) (hne : 1 + (exp w - 1) ≠ 0) :
    (1 + (exp w - 1) * (1 - q)) / (1 + (exp w - 1)) = 1 - q + q * exp (-w) := by
  simp only [Real.exp_add, Real.exp_sub, Real.exp_neg]
  field_simp
  ring

end PressureOccupancyAndTransmissionInA
